import Mathlib

/-!
# Diffusive capture by small absorbing discs on a sphere: the Berg–Purcell rate and Zwanzig's correction

A dilute species diffuses steadily, with diffusion coefficient D, to a reflecting sphere of radius Rs carrying Ns absorbing discs of radius As. The discs are small, many, sparse and uniformly spread. They cover the area fraction sg = Ns·As²/(4·Rs²). A fully absorbing sphere has the rate coefficient k_S = 4π·D·Rs.

Treating each disc as isolated, with its surroundings at the mean surface concentration, gives the Berg–Purcell coefficient

k_BP = k_S·Ns·As/(Ns·As + π·Rs).

Assuming instead that the other discs' flux density vanishes on a chosen disc and equals the overall mean elsewhere gives Zwanzig's coefficient

k_Z = k_S·Ns·As/(Ns·As + π·Rs·(1 − sg)).

The quantity sgh = π·As/(4·Rs) is the area fraction at which k_BP is half of k_S. The theorems take these formulas as given and are algebraic identities for their ratios, with As, Rs and Ns positive real numbers.
-/

open Real

namespace DiffusiveCaptureBySmallAbsorbingDiscs

/-- The ratio k_BP/k_S = Ns·As/(Ns·As + π·Rs) of the Berg–Purcell coefficient to that of a fully absorbing sphere equals sg/(sg + sgh). -/
theorem berg_purcell_ratio_in_terms_of_area_fraction (As Rs Ns sg sgh : ℝ) (hAs : 0 < As) (hRs : 0 < Rs) (hNs : 0 < Ns)
    (esg : sg = Ns * As ^ 2 / (4 * Rs ^ 2)) (esgh : sgh = π * As / (4 * Rs)) :
    Ns * As / (Ns * As + π * Rs) = sg / (sg + sgh) := by
  subst esgh esg
  field_simp

/-- The relative difference 1 − k_BP/k_Z between the Berg–Purcell and Zwanzig coefficients, with k_BP/k_Z written as (Ns·As + π·Rs·(1 − sg))/(Ns·As + π·Rs), equals sg·sgh/(sg + sgh). -/
theorem relative_difference_of_berg_purcell_and_zwanzig_rates (As Rs Ns sg sgh : ℝ) (hAs : 0 < As) (hRs : 0 < Rs) (hNs : 0 < Ns)
    (esg : sg = Ns * As ^ 2 / (4 * Rs ^ 2)) (esgh : sgh = π * As / (4 * Rs)) :
    1 - (Ns * As + π * Rs * (1 - sg)) / (Ns * As + π * Rs) = sg * sgh / (sg + sgh) := by
  subst esgh esg
  field_simp
  ring

end DiffusiveCaptureBySmallAbsorbingDiscs
